import Mathlib

/-!
# Chord identities behind the convex hull rule for hydrogen phases on Si(100)

Hydrogen adsorbs on Si(100) at fixed temperature and area. Each surface phase has a coverage (H atoms per area) and an excess free energy per area. Mixtures average both by area fraction, without boundary energy or mixing entropy. Equilibrium minimises g = free energy − chemical potential × coverage.

Phases j, i, l have free energies fj, fi, fl and coverages G, G+a, G+a+b, with G, a, b positive. mu and mup are chemical potentials per H atom. Plotting free energy against coverage, sji, sil, sjl are the slopes of the chords joining the named phases, and Dep is the signed depth of i below the chord from j to l. c0 and c1 are the intercept and slope of a common reference shift. For a harmonic vibration, u is the energy quantum and t is k_B·T.
-/

open Real

namespace ChordIdentitiesBehindTheConvexHull

/-- The difference g_i − g_j at mu plus the difference g_j − g_i at mup equals the coverage difference a times (mup − mu). The free energies fj and fi cancel. -/
theorem sum_of_opposite_g_differences_at_two_potentials (fj fi mu mup G a : ℝ) (hG : 0 < G) (ha : 0 < a) :
    fi - (G + a) * mu - (fj - G * mu) + (fj - G * mup - (fi - (G + a) * mup)) = a * (mup - mu) := by
  ring

/-- At chemical potential mu, the difference g_i − g_j equals the coverage difference a times (sji − mu), where sji is the slope of the chord between the two phases. -/
theorem g_difference_eq_coverage_gap_mul_slope_minus_potential (fj fi mu G a sji : ℝ) (hG : 0 < G) (ha : 0 < a) (esji : sji = (fi - fj) / a) :
    fi - (G + a) * mu - (fj - G * mu) = a * (sji - mu) := by
  subst esji
  field_simp
  ring

/-- The depth of phase i below the chord from j to l equals ab/(a + b) times the difference of chord slopes sil − sji. -/
theorem depth_below_chord_from_slope_difference (fj fi fl a b sjl Dep sil sji : ℝ) (ha : 0 < a) (hb : 0 < b)
    (esjl : sjl = (fl - fj) / (a + b)) (eDep : Dep = fj + sjl * a - fi)
    (esil : sil = (fl - fi) / b) (esji : sji = (fi - fj) / a) :
    Dep = a * b / (a + b) * (sil - sji) := by
  subst esji esil eDep esjl
  field_simp
  ring

/-- The difference of chord slopes sil − sji equals the depth of phase i below the chord from j to l, multiplied by the sum of the reciprocal coverage differences, 1/a + 1/b. -/
theorem slope_difference_from_depth_below_chord (fj fi fl a b sjl Dep sil sji : ℝ) (ha : 0 < a) (hb : 0 < b)
    (esjl : sjl = (fl - fj) / (a + b)) (eDep : Dep = fj + sjl * a - fi)
    (esil : sil = (fl - fi) / b) (esji : sji = (fi - fj) / a) :
    sil - sji = Dep * (1 / a + 1 / b) := by
  subst esji esil eDep esjl
  field_simp
  ring

/-- The lever-rule mixture of phases j and l, with area fraction a/(a + b) of l, has free energy g_j + sjl·(G + a), where g_j is taken at chemical potential sjl. This is the height of their chord at coverage G + a. -/
theorem lever_rule_mixture_lies_on_chord (fj fl G a b sjl : ℝ) (hG : 0 < G) (ha : 0 < a) (hb : 0 < b)
    (esjl : sjl = (fl - fj) / (a + b)) :
    (1 - a / (a + b)) * fj + a / (a + b) * fl = fj - G * sjl + sjl * (G + a) := by
  subst esjl
  ring

/-- At chemical potential sjl, where g_j and g_l cross, the difference g_j − g_i equals the depth of phase i below the chord from j to l. -/
theorem g_difference_at_crossing_eq_depth (fj fi fl G a b sjl Dep : ℝ) (hG : 0 < G) (ha : 0 < a) (hb : 0 < b)
    (esjl : sjl = (fl - fj) / (a + b)) (eDep : Dep = fj + sjl * a - fi) :
    fj - G * sjl - (fi - (G + a) * sjl) = Dep := by
  subst eDep esjl
  ring

/-- Adding c0 + c1 × coverage to the free energies of phases j and i changes the slope of their chord from sji to sji + c1. -/
theorem linear_reference_shift_adds_c1_to_chord_slope (fj fi c0 c1 G a sji : ℝ) (hG : 0 < G) (ha : 0 < a) (esji : sji = (fi - fj) / a) :
    (fi + c0 + c1 * (G + a) - (fj + c0 + c1 * G)) / a = sji + c1 := by
  subst esji
  field_simp
  ring

/-- For a harmonic oscillator with free energy w = t·ln(2 sinh(u/(2t))) and positive t and u, the mean energy w − t·dw/dt equals (u/2)·coth(u/(2t)). -/
theorem oscillator_mean_energy_from_free_energy (t u : ℝ) (ht : 0 < t) (hu : 0 < u) :
    t * log (2 * sinh (u / (2 * t))) - t * deriv (fun t ↦ t * log (2 * sinh (u / (2 * t)))) t = u / 2 / tanh (u / (2 * t)) := by
  have hder : HasDerivAt (fun t ↦ t * log (2 * sinh (u / (2 * t)))) _ t :=
    (hasDerivAt_id' _).fun_mul ((((hasDerivAt_const _ u).fun_div ((hasDerivAt_id' _).const_mul 2) (by positivity)).sinh.const_mul 2).log (by positivity))
  rw [hder.deriv]
  simp only [Real.sinh_eq, Real.cosh_eq, Real.tanh_eq_sinh_div_cosh]
  field_simp
  ring

end ChordIdentitiesBehindTheConvexHull
